import Mathlib

/-!
# Open-short de-embedding of a diode in probe pads

A diode is probed at small signal through a pad admittance in parallel with the diode and its series leads. The admittances ym, yo and ys are read with the diode, an open dummy and a short dummy; fos is the open-short formula's result.

A general linear fixture relates probe voltage V and current I to device voltage Vd and current Id by V = ta·Vd + tb·Id and I = tc·Vd + td·Id. With device admittance yd, it reads ymg = I/V; kk is a scale factor.

The junction capacitances at two biases are ca and cb, ww is the angular frequency, and ll the lead inductance. Subtracting only the open gives apparent inverse capacitances 1/ca − ww²·ll and 1/cb − ww²·ll. Doping is extracted from the difference of squared inverse capacitances.

Physical admittances and fixture coefficients are complex; here all variables are real and, except fos, assumed positive.
-/

open Real

namespace OpenShortDeEmbeddingOfA

/-- For positive real readings and nonzero denominators, the open-short value 1/[1/(ym − yo) − 1/(ys − yo)] equals (ym − yo)·(ys − yo)/(ys − ym). -/
theorem open_short_formula_product_form (ym yo ys fos : ℝ) (hym : 0 < ym) (hyo : 0 < yo) (hys : 0 < ys)
    (hne : 1 / (ym - yo) - 1 / (ys - yo) ≠ 0) (hne1 : ym - yo ≠ 0) (hne2 : ys - yo ≠ 0)
    (hne3 : ys - ym ≠ 0) (efos : fos = 1 / (1 / (ym - yo) - 1 / (ys - yo))) :
    fos = (ym - yo) * (ys - yo) / (ys - ym) := by
  subst efos
  grind

/-- For positive real values, a fixture with coefficients kk·ta, tb/kk, kk·tc and td/kk holding a device of admittance kk²·yd gives the same reading ymg = (tc + td·yd)/(ta + tb·yd) as the original fixture holding yd. -/
theorem reading_unchanged_by_rescaling_fixture_and_device (yd ta tb tc td kk ymg : ℝ) (hyd : 0 < yd) (hta : 0 < ta) (htb : 0 < tb) (htc : 0 < tc)
    (htd : 0 < td) (hkk : 0 < kk) (eymg : ymg = (tc + td * yd) / (ta + tb * yd)) :
    (kk * tc + td / kk * kk ^ 2 * yd) / (kk * ta + tb / kk * kk ^ 2 * yd) = ymg := by
  subst eymg
  field_simp

/-- The difference of the squared apparent inverse capacitances at two biases equals the true difference 1/cb² − 1/ca² times 1 − ww²·ll·Ch, where Ch = 2·ca·cb/(ca + cb) is the harmonic mean of the two capacitances. -/
theorem lead_inductance_rescales_inverse_square_capacitance_difference (ca cb ww ll : ℝ) (hca : 0 < ca) (hcb : 0 < cb) (hww : 0 < ww) (hll : 0 < ll) :
    (1 / cb - ww ^ 2 * ll) ^ 2 - (1 / ca - ww ^ 2 * ll) ^ 2 = (1 / cb ^ 2 - 1 / ca ^ 2) * (1 - ww ^ 2 * ll * 2 * ca * cb / (ca + cb)) := by
  field_simp
  ring

end OpenShortDeEmbeddingOfA
